import Mathlib

/-!
# A chucked wafer over a particle: plane-stress stiffness, deflection profile and force

A (001) silicon wafer, modelled as a linear elastic Kirchhoff plate, is pressed onto a rigid flat chuck by uniform pressure ps. A rigid point particle of height hs lifts it axisymmetrically on a disc of radius a. Ds is the bending stiffness, w the deflection at distance r from the particle, and x = r/a. c11, c12 are cubic elastic constants; ex, ey, ez are normal strains along the cube axes, ez through the thickness.

The following expressions are taken as given. Plane stress means ez = −c12(ex+ey)/c11. For a trial radius a, w = (hs+q)·gg − q·ff, with the length q = ps·a⁴/(64Ds), gg = 1−x²+2x²·ln(x) and ff = (1−x²)². At the actual gap radius q = hs; there shape is w/hs, and the force on the particle is FS = 4π√(Ds·hs·ps).
-/

open Real

namespace AChuckedWaferOverAParticle

/-- Under plane stress, the in-plane normal stress c11·ex + c12·ey + c12·ez equals Q₁₁·ex + Q₁₂·ey, with the reduced stiffnesses Q₁₁ = c11 − c12²/c11 and Q₁₂ = c12 − c12²/c11. -/
theorem plane_stress_reduced_stiffnesses (c11 c12 ex ey ez : ℝ) (hc11 : 0 < c11) (hc12 : 0 < c12)
    (eez : ez = (-c12) * (ex + ey) / c11) :
    c11 * ex + c12 * ey + c12 * ez = (c11 - c12 ^ 2 / c11) * ex + (c12 - c12 ^ 2 / c11) * ey := by
  subst eez
  ring

/-- For a trial gap radius a and r > 0, the deflection (hs + q)·gg − q·ff expands to w = −q(r/a)⁴ + hs + (q − hs)(r/a)² + 2(hs + q)(r/a)² ln(r/a). -/
theorem trial_deflection_expanded (r a Ds ps hs q w : ℝ) (hr : 0 < r) (ha : 0 < a) (hDs : 0 < Ds) (hps : 0 < ps)
    (hhs : 0 < hs) (eq : q = ps * a ^ 4 / (64 * Ds))
    (ew : w = (hs + q) * (1 - r ^ 2 / a ^ 2 + 2 * r ^ 2 / a ^ 2 * log (r / a)) - q * (1 - r ^ 2 / a ^ 2) ^ 2) :
    w = (-q) * r ^ 4 / a ^ 4 + hs + (q - hs) * r ^ 2 / a ^ 2 + 2 * (hs + q) * r ^ 2 / a ^ 2 * log (r / a) := by
  subst ew eq
  ring

/-- For x > 0, the combination 2·gg − ff, which is the scaled deflection w/hs when q = hs, equals 1 − x⁴ + 4x² ln x. -/
theorem scaled_profile_at_gap_radius (x ff gg shape : ℝ) (hx : 0 < x) (eff : ff = (1 - x ^ 2) ^ 2)
    (egg : gg = 1 - x ^ 2 + 2 * x ^ 2 * log x)
    (eshape : shape = 1 - x ^ 4 + 4 * x ^ 2 * log x) :
    2 * gg - ff = shape := by
  subst eshape egg eff
  ring

/-- At fixed bending stiffness and pressure, the force FS = 4π√(Ds·hs·ps) on the particle satisfies hs·dFS/dhs = FS/2. -/
theorem force_height_exponent_is_one_half (Ds ps hs FS : ℝ) (hDs : 0 < Ds) (hps : 0 < ps) (hhs : 0 < hs)
    (eFS : FS = 4 * π * √(Ds * hs * ps)) :
    hs * deriv (fun hs ↦ 4 * π * √(Ds * hs * ps)) hs = FS / 2 := by
  subst eFS
  have hder : HasDerivAt (fun hs ↦ 4 * π * √(Ds * hs * ps)) _ hs :=
    ((((hasDerivAt_id' _).const_mul Ds).mul_const ps).sqrt (by positivity)).const_mul (4 * π)
  rw [hder.deriv]
  grind

end AChuckedWaferOverAParticle
